import Mathlib

/-!
# Biaxial modulus of cubic (001) and isotropic films

A linearly elastic film is strained equally in both in-plane directions, and its surface is free of normal stress. Its biaxial modulus is the ratio of in-plane stress to in-plane strain. Two films are considered: a cubic crystal with a (001) surface and an elastically isotropic solid.

For the cubic film, x11 and x12 are the elastic stiffnesses C₁₁ and C₁₂, Ks = (x11 + 2·x12)/3 is the bulk modulus, and Cs = (x11 − x12)/2 is the shear modulus C′. For the isotropic film, q is the bulk modulus, m is the shear modulus, and nus is the Poisson ratio, given by nus = (3q − 2m)/(2(3q + m)).
-/

open Real

namespace BiaxialModulusOfCubicAndIsotropic

/-- The biaxial modulus of a cubic (001) film, C₁₁ + C₁₂ − 2C₁₂²/C₁₁, equals 18·Ks·Cs/(3·Ks + 4·Cs) in terms of the bulk modulus and the shear modulus C′. -/
theorem cubic_001_biaxial_modulus_from_bulk_and_shear (x11 x12 Cs Ks : ℝ) (hx11 : 0 < x11) (hx12 : 0 < x12) (hne : 3 * Ks + 4 * Cs ≠ 0)
    (eCs : Cs = (x11 - x12) / 2) (eKs : Ks = (x11 + 2 * x12) / 3) :
    x11 + x12 - 2 * x12 ^ 2 / x11 = 18 * Ks * Cs / (3 * Ks + 4 * Cs) := by
  subst eKs eCs
  grind

/-- The biaxial modulus of an isotropic film, 2m(1 + nus)/(1 − nus), equals 18·q·m/(3q + 4m) in terms of the bulk and shear moduli. -/
theorem isotropic_biaxial_modulus_from_bulk_and_shear (q m nus : ℝ) (hq : 0 < q) (hm : 0 < m) (hne : 1 - nus ≠ 0)
    (enus : nus = (3 * q - 2 * m) / (2 * (3 * q + m))) :
    2 * m * (1 + nus) / (1 - nus) = 18 * q * m / (3 * q + 4 * m) := by
  subst enus
  grind

end BiaxialModulusOfCubicAndIsotropic
